import Mathlib

/-!
# Radiative decay of excess carriers in a semiconductor after a light pulse

A light pulse ending at t = 0 leaves equal excess densities of electrons and holes in a uniform, nondegenerate semiconductor at fixed temperature. Carriers neither enter, leave nor get trapped. They recombine only radiatively, at the rate b·(electron density)·(hole density) per unit volume with constant b; emitted photons create no new pairs, and thermal generation keeps its equilibrium rate.

The equilibrium densities are q for electrons and p for holes, and d is the excess density of either. In the decay, y is the excess density at time t, y0 its value at t = 0, and a = 1/(b(q + p)) the low-injection lifetime. In scaled form, x = t/a and s = b·y0·a. The hyperbolic decay y0/(1 + b·y0·t) results when only the recombination term quadratic in the excess density is kept.
-/

open Real

namespace RadiativeDecayOfExcessCarriersIn

/-- The recombination rate minus its equilibrium value equals b times the excess density times the sum of the two equilibrium densities and the excess density. -/
theorem net_recombination_rate_eq_excess_form (b p q d : ℝ) (hb : 0 < b) (hp : 0 < p) (hq : 0 < q) (hd : 0 < d) :
    b * ((q + d) * (p + d) - q * p) = b * d * (q + p + d) := by
  ring

/-- The closed-form excess density y has the time derivative −y/a − b·y² at any time t > 0. -/
theorem excess_density_satisfies_rate_equation (t y0 b a y : ℝ) (ht : 0 < t) (hy0 : 0 < y0) (hb : 0 < b) (ha : 0 < a)
    (hne : 1 + b * y0 * a * (1 - exp ((-t) / a)) ≠ 0)
    (ey : y = y0 * exp ((-t) / a) / (1 + b * y0 * a * (1 - exp ((-t) / a)))) :
    deriv (fun t ↦ y0 * exp ((-t) / a) / (1 + b * y0 * a * (1 - exp ((-t) / a)))) t = (-y) / a - b * y ^ 2 := by
  subst ey
  have hder : HasDerivAt (fun t ↦ y0 * exp ((-t) / a) / (1 + b * y0 * a * (1 - exp ((-t) / a)))) _ t :=
    (((hasDerivAt_id' _).fun_neg.div_const a).exp.const_mul y0).fun_div (((((hasDerivAt_id' _).fun_neg.div_const a).exp.const_sub 1).const_mul (b * y0 * a)).const_add 1) hne
  rw [hder.deriv]
  grind

/-- At t = 0 the closed-form excess density equals y0. -/
theorem excess_density_at_time_zero (y0 b a : ℝ) (hy0 : 0 < y0) (hb : 0 < b) (ha : 0 < a)
    (hne : 1 + b * y0 * a * (1 - exp ((-0) / a)) ≠ 0) :
    y0 * exp ((-0) / a) / (1 + b * y0 * a * (1 - exp ((-0) / a))) = y0 := by
  norm_num

/-- The simple exponential y0·exp(−t/a) exceeds the excess density y by the relative amount b·y0·a·(1 − exp(−t/a)). -/
theorem relative_overestimate_by_simple_exponential (t y0 b a y : ℝ) (ht : 0 < t) (hy0 : 0 < y0) (hb : 0 < b) (ha : 0 < a)
    (hne : 1 + b * y0 * a * (1 - exp ((-t) / a)) ≠ 0) (hne1 : y ≠ 0)
    (ey : y = y0 * exp ((-t) / a) / (1 + b * y0 * a * (1 - exp ((-t) / a)))) :
    y0 * exp ((-t) / a) / y - 1 = b * y0 * a * (1 - exp ((-t) / a)) := by
  subst ey
  field_simp
  ring

/-- Two expressions for the ratio of the full excess density to the hyperbolic decay are equal, one written with exp(−x) and the other with exp(x). -/
theorem ratio_to_hyperbolic_decay_two_forms (s x : ℝ) (hs : 0 < s) (hx : 0 < x) (hne : 1 + s * (1 - exp (-x)) ≠ 0)
    (hne1 : exp x + s * (exp x - 1) ≠ 0) :
    exp (-x) * (1 + s * x) / (1 + s * (1 - exp (-x))) = (1 + s * x) / (exp x + s * (exp x - 1)) := by
  simp only [Real.exp_add, Real.exp_sub, Real.exp_neg]
  field_simp

end RadiativeDecayOfExcessCarriersIn
